import Mathlib

/-!
# The bond-charge potential of a diatomic molecule and Badger scaling

In the Parr–Borkman model of a diatomic molecule, two cores of charge +qe/2 lie a distance r apart, with a bond charge −qe midway. Omitting an additive constant, the energy is W = g2/r² − b/r. Here b = (7/4)q²e²/(4πε₀) > 0 is the magnitude of the Coulomb coefficient, and g2 > 0 is the coefficient of the bond charge's kinetic energy, assumed to vary as 1/r². The equilibrium distance is rm = 2·g2/b, and the force constant is kf = b/rm³.

Badger's form instead assumes the force constant Ab/(rs − ds)³ for a family of electronic states, where rs is a state's equilibrium bond length, and the constant Ab and offset length ds are common to the family. All three are taken positive. For a common reduced mass, the logarithm of the vibrational wavenumber is half the logarithm of the force constant plus a constant.
-/

open Real

namespace TheBondChargePotentialOfA

/-- The derivative of the bond-charge energy g2/r² − b/r with respect to the separation r vanishes at rm = 2·g2/b. -/
theorem bond_charge_energy_stationary_at_equilibrium (b g2 rm : ℝ) (hb : 0 < b) (hg2 : 0 < g2) (erm : rm = 2 * g2 / b) :
    deriv (fun r ↦ g2 / r ^ 2 - b / r) rm = 0 := by
  subst erm
  have hder : HasDerivAt (fun r ↦ g2 / r ^ 2 - b / r) _ (2 * g2 / b) :=
    ((hasDerivAt_const _ g2).fun_div ((hasDerivAt_id' _).fun_pow 2) (by positivity)).fun_sub ((hasDerivAt_const _ b).fun_div (hasDerivAt_id' _) (by positivity))
  rw [hder.deriv]
  grind

/-- At any separation r > 0, the bond-charge energy minus its value at rm = 2·g2/b equals (kf·rm²/2)(1 − rm/r)², where kf = b/rm³. -/
theorem bond_charge_energy_above_equilibrium_eq_square (r b g2 W rm kf : ℝ) (hr : 0 < r) (hb : 0 < b) (hg2 : 0 < g2)
    (eW : W = g2 / r ^ 2 - b / r) (erm : rm = 2 * g2 / b) (ekf : kf = b / rm ^ 3) :
    W - (g2 / rm ^ 2 - b / rm) = kf * rm ^ 2 / 2 * (1 - rm / r) ^ 2 := by
  subst ekf erm eW
  field_simp
  ring

/-- For rs ≠ ds, half the logarithm of Badger's force constant Ab/(rs − ds)³ has derivative −3/(2(rs − ds)) with respect to the equilibrium bond length rs, at fixed Ab and ds. -/
theorem deriv_half_log_badger_force_constant (rs Ab ds : ℝ) (hrs : 0 < rs) (hAb : 0 < Ab) (hds : 0 < ds) (hne : (rs - ds) ^ 3 ≠ 0)
    (hne1 : 2 * (rs - ds) ≠ 0) :
    deriv (fun rs ↦ log (Ab / (rs - ds) ^ 3) / 2) rs = (-3) / (2 * (rs - ds)) := by
  have hder : HasDerivAt (fun rs ↦ log (Ab / (rs - ds) ^ 3) / 2) _ rs :=
    (((hasDerivAt_const _ Ab).fun_div (((hasDerivAt_id' _).sub_const ds).fun_pow 3) hne).log (by positivity)).div_const 2
  rw [hder.deriv]
  grind

end TheBondChargePotentialOfA
